import Mathlib

/-!
# Triplet response frequency of the Hubbard dimer

A bond is modelled by two electrons on two sites, with one orthonormal orbital per site (Hubbard dimer). Here t > 0 is the hopping energy (the matrix element between the sites is −t) and U > 0 is the on-site repulsion; ħ = 1. Linear response is taken about the spin-restricted determinant in time-dependent Hartree–Fock theory. The gap between the occupied and the empty orbital is Δε = 2t, and their Coulomb and exchange integrals are J = K = U/2. For the triplet, Casida's equations have A = Δε − J = 2t − U/2 and B = −K = −U/2, and the squared frequency is ω_T² = (A + B)(A − B). The Tamm–Dancoff approximation sets B = 0 and gives the frequency A. The theorems are algebraic identities between these expressions, written in t and U.
-/

open Real

namespace TripletResponseFrequencyOfTheHubbard

/-- The product (Δε − J − K)(Δε − J + K), which gives the squared triplet frequency, equals 2t(2t − U) for Δε = 2t and J = K = U/2. -/
theorem triplet_frequency_squared_in_hopping_and_repulsion (t U : ℝ) (ht : 0 < t) (hU : 0 < U) :
    (2 * t - U / 2 - U / 2) * (2 * t - U / 2 + U / 2) = 2 * t * (2 * t - U) := by
  ring

/-- The square of the Tamm–Dancoff triplet frequency 2t − U/2 minus the square of the exchange integral U/2 equals 2t(2t − U), the squared triplet frequency of time-dependent Hartree–Fock theory. -/
theorem tamm_dancoff_squared_minus_exchange_squared_eq_triplet_squared (t U : ℝ) (ht : 0 < t) (hU : 0 < U) :
    (2 * t - U / 2) ^ 2 - (U / 2) ^ 2 = 2 * t * (2 * t - U) := by
  ring

end TripletResponseFrequencyOfTheHubbard
